import Mathlib

/-!
# Steady states and loop gain of a self-heated, thermally activated channel

A transistor block at uniform absolute temperature T is connected through a constant thermal resistance Rs to a sink at temperature Ts. Its current is thermally activated with constant activation energy En; kk is Boltzmann's constant. All five quantities are positive. In a steady state the dissipated power equals (T − Ts)/Rs.

At fixed voltage and constant prefactor the power is P₀·exp[(En/kk)(1/Ts − 1/T)], where the drive P₀ is the power at the sink temperature. The loop gain, Rs times the temperature derivative of the power at fixed drive, is g = En(T − Ts)/(kk·T²) in a steady state.

More generally, for a power λ·f(T), the steady-state drive is λ = (T − Ts)/(Rs·f), the local activation energy is E = kk·T²·d(ln f)/dT, and the gain is g = (T − Ts)E/(kk·T²). An ohmic channel at fixed current has f inversely proportional to its conductance.
-/

open Real

namespace SteadyStatesAndLoopGainOf

/-- The steady-state drive P₀ = (T − Ts)/Rs · exp[−(En/kk)(1/Ts − 1/T)] has a derivative with respect to T equal to the same exponential divided by Rs, times 1 − g, where g = En(T − Ts)/(kk·T²) is the loop gain. -/
theorem steady_drive_slope_constant_prefactor (T Ts En kk Rs : ℝ) (hT : 0 < T) (hTs : 0 < Ts) (hEn : 0 < En) (hkk : 0 < kk)
    (hRs : 0 < Rs) :
    deriv (fun T ↦ (T - Ts) / Rs * exp ((-En) / kk * (1 / Ts - 1 / T))) T = exp ((-En) / kk * (1 / Ts - 1 / T)) / Rs * (1 - En * (T - Ts) / (kk * T ^ 2)) := by
  have hder : HasDerivAt (fun T ↦ (T - Ts) / Rs * exp ((-En) / kk * (1 / Ts - 1 / T))) _ T :=
    (((hasDerivAt_id' _).sub_const Ts).div_const Rs).fun_mul ((((hasDerivAt_const _ 1).fun_div (hasDerivAt_id' _) (by positivity)).const_sub (1 / Ts)).const_mul ((-En) / kk)).exp
  rw [hder.deriv]
  ring

/-- The loop gain En(T − Ts)/(kk·T²) equals En/(4·kk·Ts) times 1 − (1 − 2Ts/T)². -/
theorem loop_gain_completed_square (T Ts En kk : ℝ) (hT : 0 < T) (hTs : 0 < Ts) (hEn : 0 < En) (hkk : 0 < kk) :
    En * (T - Ts) / (kk * T ^ 2) = En / (4 * kk * Ts) * (1 - (1 - 2 * Ts / T) ^ 2) := by
  field_simp
  ring

/-- For a prefactor proportional to temperature, f = T·exp[−En/(kk·T)], the local activation energy is En + kk·T. -/
theorem local_activation_energy_linear_prefactor (T En kk : ℝ) (hT : 0 < T) (hEn : 0 < En) (hkk : 0 < kk) :
    kk * T ^ 2 * deriv (fun T ↦ log (T * exp ((-En) / (kk * T)))) T = En + kk * T := by
  have hder : HasDerivAt (fun T ↦ log (T * exp ((-En) / (kk * T)))) _ T :=
    ((hasDerivAt_id' _).fun_mul ((hasDerivAt_const _ (-En)).fun_div ((hasDerivAt_id' _).const_mul kk) (by positivity)).exp).log (by positivity)
  rw [hder.deriv]
  field_simp
  ring

/-- For f = T·exp[−En/(kk·T)], the derivative of the steady-state drive (T − Ts)/(Rs·f) with respect to T is (1 − g)/(Rs·f), with the loop gain g = (T − Ts)(En + kk·T)/(kk·T²). -/
theorem steady_drive_slope_linear_prefactor (T Ts En kk Rs : ℝ) (hT : 0 < T) (hTs : 0 < Ts) (hEn : 0 < En) (hkk : 0 < kk)
    (hRs : 0 < Rs) :
    deriv (fun T ↦ (T - Ts) / (Rs * T * exp ((-En) / (kk * T)))) T = (1 - (T - Ts) * (En + kk * T) / (kk * T ^ 2)) / (Rs * T * exp ((-En) / (kk * T))) := by
  have hder : HasDerivAt (fun T ↦ (T - Ts) / (Rs * T * exp ((-En) / (kk * T)))) _ T :=
    ((hasDerivAt_id' _).sub_const Ts).fun_div (((hasDerivAt_id' _).const_mul Rs).fun_mul ((hasDerivAt_const _ (-En)).fun_div ((hasDerivAt_id' _).const_mul kk) (by positivity)).exp) (by positivity)
  rw [hder.deriv]
  field_simp
  ring

/-- For a prefactor proportional to temperature, the terms quadratic in T cancel in kk·T² − (T − Ts)(En + kk·T), which is kk·T²·(1 − g), leaving En·Ts − (En − kk·Ts)·T. -/
theorem quadratic_terms_cancel_linear_prefactor (T Ts En kk : ℝ) (hT : 0 < T) (hTs : 0 < Ts) (hEn : 0 < En) (hkk : 0 < kk) :
    kk * T ^ 2 - (T - Ts) * (En + kk * T) = En * Ts - (En - kk * Ts) * T := by
  ring

/-- For an ohmic channel with activated conductance at fixed current, f = 1/exp[−En/(kk·T)], the local activation energy is −En. -/
theorem local_activation_energy_fixed_current (T En kk : ℝ) (hT : 0 < T) (hEn : 0 < En) (hkk : 0 < kk) :
    kk * T ^ 2 * deriv (fun T ↦ log (1 / exp ((-En) / (kk * T)))) T = -En := by
  have hder : HasDerivAt (fun T ↦ log (1 / exp ((-En) / (kk * T)))) _ T :=
    ((hasDerivAt_const _ 1).fun_div ((hasDerivAt_const _ (-En)).fun_div ((hasDerivAt_id' _).const_mul kk) (by positivity)).exp (by positivity)).log (by positivity)
  rw [hder.deriv]
  field_simp
  ring

end SteadyStatesAndLoopGainOf
